import Mathlib

/-!
# Mean and variance stability of a particle swarm: algebraic steps

In a particle swarm, a coordinate x advances by the updated velocity w·v + c1·r1·(p1−x) + c2·r2·(p2−x), where v is its previous step. The best positions p1 (particle) and p2 (swarm), inertia w and positive weights c1, c2 are fixed; r1, r2 are fresh, independent and uniform on [0,1].

Write C=c1+c2. The random gain c1·r1+c2·r2 has mean ph=C/2 and variance s2=(c1²+c2²)/12; a and aa both mean 1+w−ph. pbar=(c1·p1+c2·p2)/C; eta is the zero-mean random kick, fx its variance at position x. m0, m1, m2, m3 are successive offsets of the mean position from pbar, except in the first theorem, where m0 is the previous position. Hone, Htwo are successive energies of these offsets.

P(λ)=λ³+b2·λ²+b1·λ+b0 is the characteristic polynomial of the second-moment recurrence; Pp=P(1), Pm=P(−1). Its Schur–Cohn–Jury stability quantities are J±=1−b0²±(b1−b0·b2). For |w|<1, 0<ph<2(1+w) and p1≠p2, the variance is bounded exactly when P(1)>0 (not proved here).
-/

open Real

namespace MeanAndVarianceStabilityOfA

/-- With current position x and previous position m0, the updated position equals (1+w−C/2)·x − w·m0 + (C/2)·pbar + eta. The kick eta collects the deviations of r1 and r2 from 1/2. -/
theorem update_splits_into_linear_part_and_kick (w m0 x p1 p2 r1 r2 c1 c2 eta pbar : ℝ) (hc1 : 0 < c1) (hc2 : 0 < c2)
    (eeta : eta = c1 * (r1 - 1 / 2) * (p1 - x) + c2 * (r2 - 1 / 2) * (p2 - x))
    (epbar : pbar = (c1 * p1 + c2 * p2) / (c1 + c2)) :
    x + w * (x - m0) + c1 * r1 * (p1 - x) + c2 * r2 * (p2 - x) = (1 + w - (c1 + c2) / 2) * x - w * m0 + (c1 + c2) / 2 * pbar + eta := by
  subst epbar eeta
  field_simp
  ring

/-- At the position pbar, the kick variance (c1²(p1−pbar)² + c2²(p2−pbar)²)/12 equals c1²c2²(p1−p2)²/(6(c1+c2)²). -/
theorem kick_variance_at_weighted_best_position (p1 p2 c1 c2 pbar : ℝ) (hc1 : 0 < c1) (hc2 : 0 < c2)
    (epbar : pbar = (c1 * p1 + c2 * p2) / (c1 + c2)) :
    (c1 ^ 2 * (p1 - pbar) ^ 2 + c2 ^ 2 * (p2 - pbar) ^ 2) / 12 = c1 ^ 2 * c2 ^ 2 * (p1 - p2) ^ 2 / (6 * (c1 + c2) ^ 2) := by
  subst epbar
  field_simp
  ring

/-- For the characteristic polynomial of the second-moment recurrence, 2J₊ = (1−b0)·P(1) − (1+b0)·P(−1). -/
theorem jury_plus_from_values_at_one_and_minus_one (w a s2 Pm Pp b0 b1 b2 : ℝ) (hs2 : 0 < s2)
    (ePm : Pm = (-(1 + w)) * ((1 - w) ^ 2 + a ^ 2) - (1 - w) * s2)
    (ePp : Pp = (1 - w) * ((1 + w) ^ 2 - a ^ 2) - (1 + w) * s2) (eb0 : b0 = -w ^ 3)
    (eb1 : b1 = w * (a ^ 2 - s2 - w)) (eb2 : b2 = w - a ^ 2 - s2) :
    2 * (1 - b0 ^ 2 + b1 - b0 * b2) = (1 - b0) * Pp - (1 + b0) * Pm := by
  subst eb2 eb1 eb0 ePp ePm
  ring

/-- In terms of the swarm parameters, J₋ = (1−w²)·[(1+w²)² − a²w] + w(1+w²)·s2. -/
theorem jury_minus_in_swarm_parameters (w a s2 b0 b1 b2 : ℝ) (hs2 : 0 < s2) (eb0 : b0 = -w ^ 3)
    (eb1 : b1 = w * (a ^ 2 - s2 - w)) (eb2 : b2 = w - a ^ 2 - s2) :
    1 - b0 ^ 2 - b1 + b0 * b2 = (1 - w ^ 2) * ((1 + w ^ 2) ^ 2 - a ^ 2 * w) + w * (1 + w ^ 2) * s2 := by
  subst eb2 eb1 eb0
  ring

/-- With a² replaced by (1+w)², the bracket (1+w²)² − a²w in J₋ factorizes as (1−w)(1−w³). -/
theorem jury_minus_bracket_at_edge_factorizes (w : ℝ) :
    (1 + w ^ 2) ^ 2 - w * (1 + w) ^ 2 = (1 - w) * (1 - w ^ 3) := by
  ring

/-- For equal weights c1 = c2, where s2 = C²/24, the value P(1) equals (C/24)·[24(1−w²) − (7−5w)C]. -/
theorem char_poly_at_one_for_equal_weights (w C : ℝ) (hC : 0 < C) :
    (1 - w) * ((1 + w) ^ 2 - (1 + w - C / 2) ^ 2) - (1 + w) * (C ^ 2 / 24) = C / 24 * (24 * (1 - w ^ 2) - (7 - 5 * w) * C) := by
  ring

/-- In one step m2 = aa·m1 − w·m0 of the mean recurrence, the energy (ph/4)(m1+m0)² + ((2(1+w)−ph)/4)(m1−m0)² changes by −((1−w)/2)(m2−m0)². -/
theorem energy_change_of_mean_offset_per_step (w m0 m1 ph Hone aa m2 Htwo : ℝ) (hph : 0 < ph)
    (eHone : Hone = ph / 4 * (m1 + m0) ^ 2 + (2 * (1 + w) - ph) / 4 * (m1 - m0) ^ 2)
    (eaa : aa = 1 + w - ph) (em2 : m2 = aa * m1 - w * m0)
    (eHtwo : Htwo = ph / 4 * (m2 + m1) ^ 2 + (2 * (1 + w) - ph) / 4 * (m2 - m1) ^ 2) :
    Htwo - Hone = (-(1 - w)) / 2 * (m2 - m0) ^ 2 := by
  subst eHtwo em2 eaa eHone
  ring

/-- Along the mean recurrence, the offset m1 multiplied by ph·(2(1+w)−ph) equals the combination aa·w·(m2−m0) − (1+w)(m3−m1) of two-step differences. -/
theorem mean_offset_from_two_step_differences (w m0 m1 ph aa m2 m3 : ℝ) (hph : 0 < ph) (eaa : aa = 1 + w - ph)
    (em2 : m2 = aa * m1 - w * m0) (em3 : m3 = aa * m2 - w * m1) :
    ph * (2 * (1 + w) - ph) * m1 = aa * w * (m2 - m0) - (1 + w) * (m3 - m1) := by
  subst em3 em2 eaa
  ring

/-- For c1 = c2 and C = 4, the expression (7−5w)C − 24(1−w²), which the variance condition requires to be negative, equals 4(2w−1)(3w−1). -/
theorem variance_condition_factorizes_at_total_weight_four (w : ℝ) :
    4 * (7 - 5 * w) - 24 * (1 - w ^ 2) = 4 * (2 * w - 1) * (3 * w - 1) := by
  ring

/-- The expression 24(1−w) − (1+w)(7−5w) equals 5w² − 26w + 17. It is the equal-weight bracket 24(1−w²) − (7−5w)C for the constricted rule C = (1+w)², with a factor 1+w removed. -/
theorem variance_condition_quadratic_for_constricted_rule (w : ℝ) :
    24 * (1 - w) - (1 + w) * (7 - 5 * w) = 5 * w ^ 2 - 26 * w + 17 := by
  ring

/-- The kick variance at position x equals (c1²+c2²)/12 times the squared distance of x from (c1²p1+c2²p2)/(c1²+c2²), plus the constant c1²c2²(p1−p2)²/(12(c1²+c2²)). -/
theorem kick_variance_completed_square (x p1 p2 c1 c2 fx : ℝ) (hc1 : 0 < c1) (hc2 : 0 < c2)
    (efx : fx = (c1 ^ 2 * (p1 - x) ^ 2 + c2 ^ 2 * (p2 - x) ^ 2) / 12) :
    fx = (c1 ^ 2 + c2 ^ 2) / 12 * (x - (c1 ^ 2 * p1 + c2 ^ 2 * p2) / (c1 ^ 2 + c2 ^ 2)) ^ 2 + c1 ^ 2 * c2 ^ 2 * (p1 - p2) ^ 2 / (12 * (c1 ^ 2 + c2 ^ 2)) := by
  subst efx
  field_simp
  ring

end MeanAndVarianceStabilityOfA
